import Mathlib

/-!
# Cut rate of an ageing conditioner disc over successive polishing pads

A conditioner disc wears down polishing pads one after another and grows blunter with use. Its cut rate, the pad thickness removed per unit time, is taken to be W · exp(−x / T). Here x is the time the disc has spent conditioning, not reset when the pad is changed, W is the cut rate of the new disc, and T is the decay time. The conditioner is the only cause of pad wear. Every pad has the same usable groove depth and is replaced when this is used up. The number p is that groove depth divided by W · T, and n is the number of the pad on the disc, counted from 1. After k finished pads the cut rate is W · (1 − k · p).
-/

open Real

namespace CutRateOfAnAgeingConditioner

/-- The time derivative of the exponentially falling cut rate, divided by the cut rate itself, is −1 / T. -/
theorem relative_rate_of_change_of_cut_rate (x W T : ℝ) (hx : 0 < x) (hW : 0 < W) (hT : 0 < T) :
    deriv (fun x ↦ W * exp ((-x) / T)) x / (W * exp ((-x) / T)) = (-1) / T := by
  have hder : HasDerivAt (fun x ↦ W * exp ((-x) / T)) _ x :=
    ((hasDerivAt_id' _).fun_neg.div_const T).exp.const_mul W
  rw [hder.deriv]
  field_simp

/-- The cut rate when pad n is mounted, divided by the cut rate when it reaches its groove limit, equals 1 + p / (1 − n · p), provided 1 − n · p is not zero. -/
theorem cut_rate_ratio_across_one_pad (n p : ℝ) (hn : 0 < n) (hp : 0 < p) (hne : 1 - n * p ≠ 0) :
    (1 - (n - 1) * p) / (1 - n * p) = 1 + p / (1 - n * p) := by
  field_simp
  ring

/-- The cut rates after n − 1 and after n + 1 finished pads, each divided by the cut rate after n finished pads, add up to 2, provided 1 − n · p is not zero. -/
theorem neighbouring_cut_rate_ratios_sum_to_two (n p : ℝ) (hn : 0 < n) (hp : 0 < p) (hne : 1 - n * p ≠ 0) :
    (1 - (n - 1) * p) / (1 - n * p) + (1 - (n + 1) * p) / (1 - n * p) = 2 := by
  field_simp
  ring

end CutRateOfAnAgeingConditioner
